import Mathlib

/-!
# Steady-state current through a double quantum dot

Two quantum dots in series hold at most one excess electron. At large bias, electrons enter the empty system onto the left dot at rate gl and leave from the right dot at rate gr. Lead tunnelling is Markovian with energy-independent rates, and there is no other relaxation or dephasing. The left level lies above the right one by the detuning energy ep, taken positive; t is the interdot coupling energy (the off-diagonal element of the Hamiltonian), and hb is the reduced Planck constant ħ. In the steady state, p0, pL and pR are the probabilities of the empty system, an electron on the left dot and an electron on the right dot. The net electron flow from left to right dot is W·(pL − pR), which defines the interdot rate W. The symbol cur is the steady current divided by the elementary charge, that is, electrons per unit time.
-/

open Real

namespace SteadyStateCurrentThroughADouble

/-- With the closed formula for the current, the steady-state probabilities of the empty system, the occupied left dot and the occupied right dot add up to one. -/
theorem steady_state_occupations_sum_to_one (t ep gl gr hb cur p0 W pR pL : ℝ) (ht : 0 < t) (hep : 0 < ep) (hgl : 0 < gl)
    (hgr : 0 < gr) (hhb : 0 < hb)
    (ecur : cur = t ^ 2 * gr / (ep ^ 2 + hb ^ 2 * gr ^ 2 / 4 + t ^ 2 * (2 + gr / gl)))
    (ep0 : p0 = cur / gl) (eW : W = t ^ 2 * gr / (ep ^ 2 + hb ^ 2 * gr ^ 2 / 4))
    (epR : pR = cur / gr) (epL : pL = pR * (1 + gr / W)) :
    p0 + pL + pR = 1 := by
  subst epL epR eW ep0 ecur
  field_simp
  ring

/-- The reciprocal of the electron flow given by the closed formula is the sum of three times: 1/gl, 2/gr and 1/W. -/
theorem inverse_current_eq_sum_of_times (t ep gl gr hb W cur : ℝ) (ht : 0 < t) (hep : 0 < ep) (hgl : 0 < gl) (hgr : 0 < gr)
    (hhb : 0 < hb) (eW : W = t ^ 2 * gr / (ep ^ 2 + hb ^ 2 * gr ^ 2 / 4))
    (ecur : cur = t ^ 2 * gr / (ep ^ 2 + hb ^ 2 * gr ^ 2 / 4 + t ^ 2 * (2 + gr / gl))) :
    1 / cur = 1 / gl + 2 / gr + 1 / W := by
  subst ecur eW
  field_simp
  ring

end SteadyStateCurrentThroughADouble
